import Mathlib

/-!
# Dopant exchange between silicon and oxide through interface traps

Dopant atoms cross a fixed interface between silicon and its oxide by way of traps, each holding at most one atom. Capture is proportional to the empty traps, emission to the filled ones. The dopant concentrations beside the interface, ca in silicon and cb in oxide, are held fixed. The capture coefficients are ka (from silicon) and kb (from oxide), the emission rates per filled trap ea (into silicon) and eb (into oxide). Ms is the number of traps per area. As = ka·ca + kb·cb is the capture rate of an empty trap, Es = ea + eb the emission rate of a filled one. Ns = Ms·As/(As + Es) is the steady number of filled traps per area, n0 their number at time zero, Nt at time t. Js is the net flux from silicon into the interface at filling Ns, ms = kb·ea/(ka·eb) the segregation coefficient, and hs = Ms·ka·eb/(ea + eb) the transfer coefficient.
-/

open Real

namespace DopantExchangeBetweenSiliconAndOxide

/-- If the number of filled traps relaxes exponentially from n0 towards Ns with rate As + Es, its time derivative equals total capture minus total emission. -/
theorem exponential_filling_satisfies_trap_balance (ka kb ea eb ca cb Ms t n0 As Es Ns Nt : ℝ) (hka : 0 < ka) (hkb : 0 < kb) (hea : 0 < ea)
    (heb : 0 < eb) (hca : 0 < ca) (hcb : 0 < cb) (hMs : 0 < Ms) (ht : 0 < t) (hn0 : 0 < n0)
    (eAs : As = ka * ca + kb * cb) (eEs : Es = ea + eb) (eNs : Ns = Ms * As / (As + Es))
    (eNt : Nt = Ns + (n0 - Ns) * exp ((-(As + Es)) * t)) :
    deriv (fun t ↦ Ms * (ka * ca + kb * cb) / (ka * ca + kb * cb + (ea + eb)) + (n0 - Ms * (ka * ca + kb * cb) / (ka * ca + kb * cb + (ea + eb))) * exp ((-(ka * ca + kb * cb + (ea + eb))) * t)) t = As * (Ms - Nt) - Es * Nt := by
  subst eNt eNs eEs eAs
  have hder : HasDerivAt (fun t ↦ Ms * (ka * ca + kb * cb) / (ka * ca + kb * cb + (ea + eb)) + (n0 - Ms * (ka * ca + kb * cb) / (ka * ca + kb * cb + (ea + eb))) * exp ((-(ka * ca + kb * cb + (ea + eb))) * t)) _ t :=
    (((hasDerivAt_id' _).const_mul (-(ka * ca + kb * cb + (ea + eb)))).exp.const_mul (n0 - Ms * (ka * ca + kb * cb) / (ka * ca + kb * cb + (ea + eb)))).const_add (Ms * (ka * ca + kb * cb) / (ka * ca + kb * cb + (ea + eb)))
  rw [hder.deriv]
  field_simp
  ring

/-- At the steady filling, the net flux from silicon into the interface equals the net flux from the interface into the oxide. -/
theorem steady_flux_from_silicon_equals_flux_into_oxide (ka kb ea eb ca cb Ms As Es Ns Js : ℝ) (hka : 0 < ka) (hkb : 0 < kb) (hea : 0 < ea)
    (heb : 0 < eb) (hca : 0 < ca) (hcb : 0 < cb) (hMs : 0 < Ms)
    (eAs : As = ka * ca + kb * cb) (eEs : Es = ea + eb) (eNs : Ns = Ms * As / (As + Es))
    (eJs : Js = ka * ca * (Ms - Ns) - ea * Ns) :
    Js = eb * Ns - kb * cb * (Ms - Ns) := by
  subst eJs eNs eEs eAs
  field_simp
  ring

/-- The steady flux equals Ms·(ka·eb·ca − kb·ea·cb)/(As + Es). -/
theorem steady_flux_in_terms_of_concentrations (ka kb ea eb ca cb Ms As Es Ns Js : ℝ) (hka : 0 < ka) (hkb : 0 < kb) (hea : 0 < ea)
    (heb : 0 < eb) (hca : 0 < ca) (hcb : 0 < cb) (hMs : 0 < Ms)
    (eAs : As = ka * ca + kb * cb) (eEs : Es = ea + eb) (eNs : Ns = Ms * As / (As + Es))
    (eJs : Js = ka * ca * (Ms - Ns) - ea * Ns) :
    Js = Ms * (ka * eb * ca - kb * ea * cb) / (As + Es) := by
  subst eJs eNs eEs eAs
  field_simp
  ring

/-- If the concentration in silicon is ms times that in the oxide, then at the steady filling the traps capture atoms from silicon as fast as they emit them into silicon. -/
theorem no_steady_flux_at_segregation_ratio (ka kb ea eb cb Ms ms : ℝ) (hka : 0 < ka) (hkb : 0 < kb) (hea : 0 < ea) (heb : 0 < eb)
    (hcb : 0 < cb) (hMs : 0 < Ms) (ems : ms = kb * ea / (ka * eb)) :
    ka * (ms * cb) * (Ms - Ms * (ka * (ms * cb) + kb * cb) / (ka * (ms * cb) + kb * cb + (ea + eb))) = ea * (Ms * (ka * (ms * cb) + kb * cb) / (ka * (ms * cb) + kb * cb + (ea + eb))) := by
  subst ems
  field_simp
  ring

/-- If the concentration in the oxide is ca/ms, the steady number of filled traps per area follows the Langmuir isotherm Ms·ka·ca/(ka·ca + ea) in the silicon concentration. -/
theorem langmuir_isotherm_at_segregation_ratio (ka kb ea eb ca Ms ms : ℝ) (hka : 0 < ka) (hkb : 0 < kb) (hea : 0 < ea) (heb : 0 < eb)
    (hca : 0 < ca) (hMs : 0 < Ms) (ems : ms = kb * ea / (ka * eb)) :
    Ms * (ka * ca + kb * (ca / ms)) / (ka * ca + kb * (ca / ms) + (ea + eb)) = Ms * ka * ca / (ka * ca + ea) := by
  subst ems
  field_simp

/-- The steady flux is the transfer coefficient hs times the fraction of empty traps times the concentration difference ca − ms·cb. -/
theorem steady_flux_as_transfer_law_with_empty_fraction (ka kb ea eb ca cb Ms As Es Ns Js hs ms : ℝ) (hka : 0 < ka) (hkb : 0 < kb) (hea : 0 < ea)
    (heb : 0 < eb) (hca : 0 < ca) (hcb : 0 < cb) (hMs : 0 < Ms)
    (eAs : As = ka * ca + kb * cb) (eEs : Es = ea + eb) (eNs : Ns = Ms * As / (As + Es))
    (eJs : Js = ka * ca * (Ms - Ns) - ea * Ns) (ehs : hs = Ms * ka * eb / (ea + eb))
    (ems : ms = kb * ea / (ka * eb)) :
    Js = hs * (1 - Ns / Ms) * (ca - ms * cb) := by
  subst ems ehs eJs eNs eEs eAs
  field_simp
  ring

/-- Take silicon's share of the captures minus its share of the emissions, multiply by the number of traps per area, and divide by the sum of the mean empty time 1/As and the mean filled time 1/Es. The result equals the steady flux Js. -/
theorem flux_from_trap_cycles_equals_steady_flux (ka kb ea eb ca cb Ms As Es Ns Js : ℝ) (hka : 0 < ka) (hkb : 0 < kb) (hea : 0 < ea)
    (heb : 0 < eb) (hca : 0 < ca) (hcb : 0 < cb) (hMs : 0 < Ms)
    (eAs : As = ka * ca + kb * cb) (eEs : Es = ea + eb) (eNs : Ns = Ms * As / (As + Es))
    (eJs : Js = ka * ca * (Ms - Ns) - ea * Ns) :
    Ms * (ka * ca / As - ea / Es) / (1 / As + 1 / Es) = Js := by
  subst eJs eNs eEs eAs
  field_simp
  ring

end DopantExchangeBetweenSiliconAndOxide
